import Mathlib

/-!
# Absorption and emission band moments for two displaced harmonic wells of unequal frequency

A crystal centre has ground and excited harmonic wells along one coordinate Q (mass M, displacement Δ), with vibrational quanta a = ħω_g and b = ħω_e. The Born–Oppenheimer and Condon approximations and the golden rule are assumed. In thermal equilibrium, cg = coth(a/2k_BT) and ce = coth(b/2k_BT). Ss is the ground well's Huang–Rhys factor Mω_gΔ²/2ħ; the excited well's is Ss·b/a. Each band's variance is a linear-coupling term plus a quadratic-coupling term. The latter is twice the squared shift of the centroid from the static vertical energy. The midpoint of the two centroids minus the zero-phonon energy is (b − a)/2 times the bracket (a + b)(MΔ²/2ħ² + cg/4a + ce/4b) − 1.

In the ground well, centred at Q = 0, n is the vibrational quantum number, nb = ⟨n⟩ and n2 = ⟨n²⟩ are averages over arbitrary populations, and ℓ² = ħ/2Mω_g. The theorems verify algebraic steps.
-/

open Real

namespace AbsorptionAndEmissionBandMomentsFor

/-- The squares of the three coefficients of Q²|n⟩/ℓ², namely n(n − 1), (2n + 1)² and (n + 1)(n + 2), add up to 6n² + 6n + 3, the expression for ⟨n|Q⁴|n⟩/ℓ⁴. -/
theorem sum_of_squared_ladder_coefficients (n : ℝ) :
    n * (n - 1) + (2 * n + 1) ^ 2 + (n + 1) * (n + 2) = 6 * n ^ 2 + 6 * n + 3 := by
  ring

/-- The variance of Q² in units of ℓ⁴, written as 6⟨n²⟩ + 6⟨n⟩ + 3 − (2⟨n⟩ + 1)², equals the thermal form 2(2⟨n⟩ + 1)² plus the term 6(⟨n²⟩ − 2⟨n⟩² − ⟨n⟩). -/
theorem variance_of_q_squared_decomposition (nb n2 : ℝ) (hnb : 0 < nb) (hn2 : 0 < n2) :
    6 * n2 + 6 * nb + 3 - (2 * nb + 1) ^ 2 = 2 * (2 * nb + 1) ^ 2 + 6 * (n2 - 2 * nb ^ 2 - nb) := by
  ring

/-- The linear-coupling term of the absorption variance, (Ss·b/a)·b³·cg/a, equals (b/a)⁵(cg/ce) times that of the emission variance, Ss·a³·ce/b. -/
theorem linear_coupling_variance_ratio (a b Ss cg ce : ℝ) (ha : 0 < a) (hb : 0 < b) (hSs : 0 < Ss) (hcg : 0 < cg) (hce : 0 < ce) :
    Ss * b / a * b ^ 3 * cg / a = (b / a) ^ 5 * (cg / ce) * Ss * a ^ 3 * ce / b := by
  field_simp

/-- The quadratic-coupling term of the absorption variance, 2[(b² − a²)cg/4a]², equals (b/a)²(cg/ce)² times that of the emission variance, 2[(b² − a²)ce/4b]². -/
theorem quadratic_coupling_variance_ratio (a b cg ce : ℝ) (ha : 0 < a) (hb : 0 < b) (hcg : 0 < cg) (hce : 0 < ce) :
    2 * ((b ^ 2 - a ^ 2) * cg / (4 * a)) ^ 2 = (b / a) ^ 2 * (cg / ce) ^ 2 * 2 * ((b ^ 2 - a ^ 2) * ce / (4 * b)) ^ 2 := by
  field_simp

/-- At Δ = 0 and cg = ce = 1 (zero temperature), the bracket in the offset of the centroids' midpoint from the zero-phonon line equals (b − a)²/(4ab). -/
theorem midpoint_bracket_at_zero_displacement_and_temperature (a b : ℝ) (ha : 0 < a) (hb : 0 < b) :
    (a + b) * (1 / (4 * a) + 1 / (4 * b)) - 1 = (b - a) ^ 2 / (4 * a * b) := by
  field_simp
  ring

end AbsorptionAndEmissionBandMomentsFor
